import Mathlib

/-!
# Two algebraic steps in the soft-photon part of the self-energy of hydrogen-like S states

The electron in an nS state of a hydrogen-like atom emits and reabsorbs one soft photon, treated in the dipole approximation (ħ = c = 1). The photon has an auxiliary mass lam, three-momentum of magnitude k, and frequency ω = √(k² + lam²).

In the first theorem, kz is the energy component k₀ of the photon four-momentum, y is the magnitude of the electron charge density ρ, and x is the magnitude of the current transverse to the photon momentum. Current conservation is assumed, so the longitudinal current has magnitude kz·y/k.

In the second, om is ω and dl is the excitation energy E_b − E_n of an intermediate state b. Second-order perturbation theory gives the factor −1/(om + dl) for the bound electron and −1/om for a free one; mass renormalisation subtracts the latter.
-/

open Real

namespace TwoAlgebraicStepsInTheSoft

/-- For positive x, y, k, kz and lam with k₀² ≠ ω², the conserved-current expression (|j|² − |ρ|²)/(k₀² − ω²) equals the instantaneous term |ρ|²/ω² plus a propagating term with denominator k₀² − ω². In the latter, the squared transverse current has weight 1 and the squared longitudinal current has weight 1 − k²/ω². -/
theorem massive_photon_exchange_splits_into_instantaneous_and_propagating_terms (x y k kz lam : ℝ) (hx : 0 < x) (hy : 0 < y) (hk : 0 < k) (hkz : 0 < kz) (hlam : 0 < lam)
    (hne : kz ^ 2 - k ^ 2 - lam ^ 2 ≠ 0) :
    (x ^ 2 + (kz * y / k) ^ 2 - y ^ 2) / (kz ^ 2 - k ^ 2 - lam ^ 2) = y ^ 2 / (k ^ 2 + lam ^ 2) + (x ^ 2 + (kz * y / k) ^ 2 * (1 - k ^ 2 / (k ^ 2 + lam ^ 2))) / (kz ^ 2 - k ^ 2 - lam ^ 2) := by
  field_simp
  ring

/-- For positive photon frequency om and positive excitation energy dl, the bound-electron factor −1/(om + dl) minus the free-electron factor −1/om equals dl/(om·(om + dl)). -/
theorem bound_minus_free_energy_denominator (om dl : ℝ) (hom : 0 < om) (hdl : 0 < dl) :
    (-1) / (om + dl) + 1 / om = dl / (om * (om + dl)) := by
  field_simp
  ring

end TwoAlgebraicStepsInTheSoft
